import Mathlib

/-!
# Voltage and ion flux of a capacitive discharge at fixed power

A current density J₀·cos(w·t), with time t and angular frequency w, drives a discharge between electrodes at positions x = 0 and x = L. The ion density nn is uniform and constant, and each electrode receives the Bohm flux Γ. The electron-free sheaths have widths so·(1 ∓ sin(w·t)), with mean so and J₀ = q·nn·w·so; q is the elementary charge, ep the vacuum permittivity. The bulk voltage is neglected; Vs is the amplitude between the electrodes. Electrons (mass mm, momentum-transfer frequency nus) are heated ohmically over the length L and spend the energy Es per electron-ion pair lost. Ions fall through the mean sheath voltage 3·Vs/8. The coefficient gs is defined by Γ = gs·w²·Vs. Ss is the absorbed power per electrode area. When ions take nearly all of it, Ss = (3/4)·q·gs·(w·Vs)², with amplitude and flux then written V∞ and Γ∞.
-/

open Real

namespace VoltageAndIonFluxOfA

/-- For the field q·nn·(x − so·(1 − sin(w·t)))/ep in the sheath at x = 0, the displacement current density is q·nn·w·so·cos(w·t). -/
theorem displacement_current_in_sheath_at_zero (x t w nn q ep so : ℝ) (hx : 0 < x) (ht : 0 < t) (hw : 0 < w) (hnn : 0 < nn) (hq : 0 < q)
    (hep : 0 < ep) (hso : 0 < so) :
    ep * deriv (fun t ↦ q * nn * (x - so * (1 - sin (w * t))) / ep) t = q * nn * w * so * cos (w * t) := by
  have hder : HasDerivAt (fun t ↦ q * nn * (x - so * (1 - sin (w * t))) / ep) _ t :=
    ((((((hasDerivAt_id' _).const_mul w).sin.const_sub 1).const_mul so).const_sub x).const_mul (q * nn)).div_const ep
  rw [hder.deriv]
  field_simp

/-- The difference of the two sheath voltages q·nn·so²·(1 ± sin(w·t))²/(2·ep) is proportional to sin(w·t), with amplitude 2·q·nn·so²/ep. -/
theorem sheath_voltage_difference_is_sinusoidal (t w nn q ep so : ℝ) (ht : 0 < t) (hw : 0 < w) (hnn : 0 < nn) (hq : 0 < q) (hep : 0 < ep)
    (hso : 0 < so) :
    q * nn * so ^ 2 * ((1 + sin (w * t)) ^ 2 - (1 - sin (w * t)) ^ 2) / (2 * ep) = 2 * q * nn * so ^ 2 / ep * sin (w * t) := by
  ring

/-- The capacitance per area ep/(2·so), times the time derivative of the voltage (2·q·nn·so²/ep)·sin(w·t) between the electrodes, equals the current density q·nn·w·so·cos(w·t). -/
theorem sheath_capacitance_times_voltage_rate_eq_current (t w nn q ep so : ℝ) (ht : 0 < t) (hw : 0 < w) (hnn : 0 < nn) (hq : 0 < q) (hep : 0 < ep)
    (hso : 0 < so) :
    ep / (2 * so) * deriv (fun t ↦ 2 * q * nn * so ^ 2 / ep * sin (w * t)) t = q * nn * w * so * cos (w * t) := by
  have hder : HasDerivAt (fun t ↦ 2 * q * nn * so ^ 2 / ep * sin (w * t)) _ t :=
    ((hasDerivAt_id' _).const_mul w).sin.const_mul (2 * q * nn * so ^ 2 / ep)
  rw [hder.deriv]
  field_simp

/-- With current amplitude J₀ = q·nn·w·so and voltage amplitude 2·q·nn·so²/ep, the ratio J₀²/nn equals q·ep·w²/2 times the voltage amplitude. -/
theorem current_squared_over_density_from_voltage (w nn q ep so : ℝ) (hw : 0 < w) (hnn : 0 < nn) (hq : 0 < q) (hep : 0 < ep) (hso : 0 < so) :
    q * ep * w ^ 2 * (2 * q * nn * so ^ 2 / ep) / 2 = (q * nn * w * so) ^ 2 / nn := by
  field_simp

/-- With J₀ = √(q·nn·ep·w²·Vs/2), the ohmic heating per area mm·nus·L·J₀²/(2·q²·nn) equals ep·mm·nus·L·w²·Vs/(4·q), in which the density has cancelled. -/
theorem ohmic_heating_in_terms_of_voltage (w nn q ep mm nus L Vs : ℝ) (hw : 0 < w) (hnn : 0 < nn) (hq : 0 < q) (hep : 0 < ep)
    (hmm : 0 < mm) (hnus : 0 < nus) (hL : 0 < L) (hVs : 0 < Vs) :
    mm * nus * L * (√(q * nn * ep * w ^ 2 * Vs / 2)) ^ 2 / (2 * q ^ 2 * nn) = ep * mm * nus * L * w ^ 2 * Vs / (4 * q) := by
  field_simp
  rw [Real.sq_sqrt (by positivity)]
  ring

/-- The ohmic heating per area divided by 2·Es, which is the ion flux given by the electron energy balance, equals the coefficient ep·mm·nus·L/(8·q·Es) times w²·Vs. -/
theorem ion_flux_from_electron_energy_balance (w q ep mm nus L Vs Es : ℝ) (hw : 0 < w) (hq : 0 < q) (hep : 0 < ep) (hmm : 0 < mm)
    (hnus : 0 < nus) (hL : 0 < L) (hVs : 0 < Vs) (hEs : 0 < Es) :
    ep * mm * nus * L * w ^ 2 * Vs / (4 * q) / (2 * Es) = ep * mm * nus * L / (8 * q * Es) * w ^ 2 * Vs := by
  ring

/-- A flux gs·w²·Vs to each of two electrodes, with energy 3·q·Vs/8 + Es spent per pair, takes the power per area (3/4)·q·gs·w²·Vs·(Vs + 8·Es/(3·q)). -/
theorem total_power_in_terms_of_voltage (w q Vs Es gs : ℝ) (hw : 0 < w) (hq : 0 < q) (hVs : 0 < Vs) (hEs : 0 < Es) (hgs : 0 < gs) :
    2 * gs * w ^ 2 * Vs * (3 * q * Vs / 8 + Es) = 3 / 4 * q * gs * w ^ 2 * Vs * (Vs + 8 * Es / (3 * q)) := by
  field_simp
  ring

/-- With gs = ep·mm·nus·L/(8·q·Es), the expression 4·Ss/(3·q·gs) for (w·V∞)² equals 32·Es·Ss/(3·ep·mm·nus·L). -/
theorem ion_dominated_voltage_coefficient_squared (q ep mm nus L Es Ss : ℝ) (hq : 0 < q) (hep : 0 < ep) (hmm : 0 < mm) (hnus : 0 < nus)
    (hL : 0 < L) (hEs : 0 < Es) (hSs : 0 < Ss) :
    4 * Ss / (3 * q * (ep * mm * nus * L / (8 * q * Es))) = 32 * Es * Ss / (3 * ep * mm * nus * L) := by
  field_simp
  ring

/-- With gs = ep·mm·nus·L/(8·q·Es), the expression 4·gs·Ss/(3·q) for (Γ∞/w)² equals ep·mm·nus·L·Ss/(6·q²·Es). -/
theorem ion_dominated_flux_coefficient_squared (q ep mm nus L Es Ss : ℝ) (hq : 0 < q) (hep : 0 < ep) (hmm : 0 < mm) (hnus : 0 < nus)
    (hL : 0 < L) (hEs : 0 < Es) (hSs : 0 < Ss) :
    4 * (ep * mm * nus * L / (8 * q * Es)) * Ss / (3 * q) = ep * mm * nus * L * Ss / (6 * q ^ 2 * Es) := by
  ring

end VoltageAndIonFluxOfA
